import Mathlib

/-!
# Wigner–Kirkwood partial sums of oscillator strength

An electron in a local central potential, common to all channels, occupies a bound state with energy E, normalized radial function u(r) and orbital angular momentum quantum number l, treated below as a positive real number. Atomic units are used, with a fixed nucleus and no spin–orbit coupling. Oscillator strengths are averaged over initial and summed over final magnetic quantum numbers; downward transitions count negatively.

By completeness, the strengths into all bound and continuum states of angular momentum l′ = l ± 1 sum to (2/3)·max(l, l′)/(2l + 1) times ⟨ru|h − E|ru⟩, where h is the radial Hamiltonian for l′. If ru lies in the domain of h and ru² vanishes at both ends, integration by parts gives ⟨ru|h − E|ru⟩ = 1/2 + (l′(l′ + 1) − l(l + 1))/2. These two results are premises; the theorems prove the remaining algebra.
-/

open Real

namespace WignerKirkwoodPartialSumsOfOscillator

/-- For l > 0 and l′ = l + 1, the factor (2/3)(l + 1)/(2l + 1) times the radial term 1/2 + ((l + 1)(l + 2) − l(l + 1))/2 equals the Wigner–Kirkwood value (l + 1)(2l + 3)/(3(2l + 1)). -/
theorem strength_sum_expression_l_to_l_plus_one (l : ℝ) (hl : 0 < l) :
    2 / 3 * (l + 1) / (2 * l + 1) * (1 / 2 + ((l + 1) * (l + 2) - l * (l + 1)) / 2) = (l + 1) * (2 * l + 3) / (3 * (2 * l + 1)) := by
  field_simp
  ring

/-- For l > 0 and l′ = l − 1, the factor (2/3)·l/(2l + 1) times the radial term 1/2 + ((l − 1)l − l(l + 1))/2 equals the Wigner–Kirkwood value −l(2l − 1)/(3(2l + 1)). -/
theorem strength_sum_expression_l_to_l_minus_one (l : ℝ) (hl : 0 < l) :
    2 / 3 * l / (2 * l + 1) * (1 / 2 + ((l - 1) * l - l * (l + 1)) / 2) = (-l) * (2 * l - 1) / (3 * (2 * l + 1)) := by
  field_simp
  ring

/-- For l > 0, the Wigner–Kirkwood values for l → l + 1 and l → l − 1 add up to 1, the Thomas–Reiche–Kuhn total for one electron. -/
theorem wigner_kirkwood_values_add_to_one (l : ℝ) (hl : 0 < l) :
    (l + 1) * (2 * l + 3) / (3 * (2 * l + 1)) - l * (2 * l - 1) / (3 * (2 * l + 1)) = 1 := by
  field_simp
  ring

end WignerKirkwoodPartialSumsOfOscillator
